import Mathlib

/-!
# Scalar identities of the coupled Newton–Schulz iteration for the Löwdin inverse square root

The Löwdin matrix S^(−1/2) of a positive definite overlap matrix S is obtained by iterating Y′ = YT, Z′ = TZ with T = (3I−ZY)/2, starting from Z = I and Y = λS, scaled to have eigenvalues in (0,3). The theorems are scalar identities.

Here t is a positive eigenvalue of the block matrix [[0,Y],[Z,0]], and gt = t(3−t²)/2 is its value after one step (the sign iteration). x is an eigenvalue of the current overlap ZY, with next value fx = x(3−x)²/4. rho is an eigenvalue of the residual R = I−ZY, with next value rhon = rho²(3+rho)/4.

In Newton's step, t instead approximates 1/√p for a positive number p. In the trial step T = pI+qR, which turns the overlap ZY into T(ZY)T, p and q are the coefficients of I and R.
-/

open Real

namespace ScalarIdentitiesOfTheCoupledNewton

/-- For positive t and p, with nonzero derivative at t, one Newton step for the equation 1/t² − p = 0 takes t to t(3 − p·t²)/2. -/
theorem newton_step_for_inverse_square_root (t p : ℝ) (ht : 0 < t) (hp : 0 < p) (hne : deriv (fun t ↦ 1 / t ^ 2 - p) t ≠ 0) :
    t - (1 / t ^ 2 - p) / deriv (fun t ↦ 1 / t ^ 2 - p) t = t * (3 - p * t ^ 2) / 2 := by
  have hder : HasDerivAt (fun t ↦ 1 / t ^ 2 - p) _ t :=
    ((hasDerivAt_const _ 1).fun_div ((hasDerivAt_id' _).fun_pow 2) (by positivity)).sub_const p
  rw [hder.deriv]
  field_simp
  ring

/-- After one step of the sign iteration from t > 0, the difference 1 − gt equals (1 − t)²(2 + t)/2. -/
theorem one_sub_sign_step_factorization (t gt : ℝ) (ht : 0 < t) (egt : gt = t * (3 - t ^ 2) / 2) :
    1 - gt = (1 - t) ^ 2 * (2 + t) / 2 := by
  subst egt
  ring

/-- One step of the sign iteration changes t > 0 by t(1 − t²)/2. -/
theorem sign_step_increment (t gt : ℝ) (ht : 0 < t) (egt : gt = t * (3 - t ^ 2) / 2) :
    gt - t = t * (1 - t ^ 2) / 2 := by
  subst egt
  ring

/-- For t > 0, the square of gt is t²(3 − t²)²/4, which is the overlap eigenvalue map x(3 − x)²/4 at x = t². -/
theorem sign_step_squared_eq_overlap_map (t gt : ℝ) (ht : 0 < t) (egt : gt = t * (3 - t ^ 2) / 2) :
    gt ^ 2 = t ^ 2 * (3 - t ^ 2) ^ 2 / 4 := by
  subst egt
  ring

/-- After one step from an overlap eigenvalue x > 0, the residual 1 − fx equals (1 − x)²(4 − x)/4. -/
theorem one_sub_overlap_step_factorization (x fx : ℝ) (hx : 0 < x) (efx : fx = x * (3 - x) ^ 2 / 4) :
    1 - fx = (1 - x) ^ 2 * (4 - x) / 4 := by
  subst efx
  ring

/-- For positive p and q, the overlap eigenvalue after the trial step, (p + q·rho)²(1 − rho), has derivative 2pq − p² with respect to rho at rho = 0. -/
theorem trial_step_first_order_coefficient (p q : ℝ) (hp : 0 < p) (hq : 0 < q) :
    deriv (fun rho ↦ (p + q * rho) ^ 2 * (1 - rho)) 0 = 2 * p * q - p ^ 2 := by
  have hder : HasDerivAt (fun rho ↦ (p + q * rho) ^ 2 * (1 - rho)) _ 0 :=
    ((((hasDerivAt_id' _).const_mul q).const_add p).fun_pow 2).fun_mul ((hasDerivAt_id' _).const_sub 1)
  rw [hder.deriv]
  ring

/-- For rho > 0, the step T = I + R/2 leaves the residual 1 − (1 + rho/2)²(1 − rho), and this equals rhon = rho²(3 + rho)/4. -/
theorem residual_after_newton_schulz_step (rho rhon : ℝ) (hrho : 0 < rho) (erhon : rhon = rho ^ 2 * (3 + rho) / 4) :
    1 - (1 + rho / 2) ^ 2 * (1 - rho) = rhon := by
  subst erhon
  ring

/-- For rho > 0, the new overlap eigenvalue 1 − rhon is the old one, 1 − rho, multiplied by (2 + rho)²/4. -/
theorem overlap_step_factor_in_terms_of_residual (rho rhon : ℝ) (hrho : 0 < rho) (erhon : rhon = rho ^ 2 * (3 + rho) / 4) :
    1 - rhon = (1 - rho) * (2 + rho) ^ 2 / 4 := by
  subst erhon
  ring

/-- For rho > 0, one step multiplies the ratio (1 − rho)/rho of overlap eigenvalue to residual, assumed nonzero, by (2 + rho)²/(rho(3 + rho)). -/
theorem overlap_to_residual_ratio_step_factor (rho rhon : ℝ) (hrho : 0 < rho) (hne : (1 - rho) / rho ≠ 0)
    (erhon : rhon = rho ^ 2 * (3 + rho) / 4) :
    (1 - rhon) / rhon / ((1 - rho) / rho) = (2 + rho) ^ 2 / (rho * (3 + rho)) := by
  subst erhon
  grind

/-- For rho > 0, the step factor (2 + rho)²/(rho(3 + rho)) of the overlap-to-residual ratio equals 9/4 plus (1 − rho)(16 + 5·rho)/(4·rho(3 + rho)). -/
theorem ratio_step_factor_eq_nine_fourths_add_remainder (rho : ℝ) (hrho : 0 < rho) :
    (2 + rho) ^ 2 / (rho * (3 + rho)) = 9 / 4 + (1 - rho) * (16 + 5 * rho) / (4 * rho * (3 + rho)) := by
  field_simp
  ring

end ScalarIdentitiesOfTheCoupledNewton
